import Mathlib

/-!
# Tracking a random-walk offset from noisy readings: update weight and error variance

In a sputter tool, the offset between true and modelled sheet resistance takes a random step of variance Qs per run and is read with error variance Rs. Steps and errors have zero mean and are uncorrelated. In one run, xa is the predicted offset, Ps its error variance, ya the reading, Ks the update weight and Ss the corrected variance after reading; Ss + Qs is the next predicted variance. The best linear estimates minimise χ², the sum of squared prediction, reading and step residuals, each divided by its variance. u2 is a trial value of the next offset; ustar, a value for the current offset, is the mean of xa, ya and u2 weighted by 1/Ps, 1/Rs and 1/Qs. Pf and Kf are the steady predicted variance and weight. Vs is the steady predicted variance when updating with a fixed weight k.
-/

open Real

namespace TrackingARandomWalkOffsetFrom

/-- With Pf = (Qs + √(Qs² + 4·Qs·Rs))/2 and Kf = Pf/(Pf + Rs), the two expressions Kf·Rs and (1 − Kf)·Pf for the steady corrected variance are equal. -/
theorem steady_corrected_variance_forms_agree (Qs Rs Pf Kf : ℝ) (hQs : 0 < Qs) (hRs : 0 < Rs)
    (ePf : Pf = (Qs + √(Qs ^ 2 + 4 * Qs * Rs)) / 2) (eKf : Kf = Pf / (Pf + Rs)) :
    Kf * Rs = (1 - Kf) * Pf := by
  subst eKf ePf
  field_simp
  ring

/-- With the current offset set to ustar, the three terms of χ² reduce to two: the squared deviation of u2 from the updated prediction xa + Ks·(ya − xa), divided by Ss + Qs, and the term (ya − xa)²/(Ps + Rs), which does not contain u2. -/
theorem chi_square_at_weighted_mean_splits (Qs Rs Ps xa ya u2 Ks Ss ustar : ℝ) (hQs : 0 < Qs) (hRs : 0 < Rs) (hPs : 0 < Ps)
    (eKs : Ks = Ps / (Ps + Rs)) (eSs : Ss = Ps * Rs / (Ps + Rs))
    (eustar : ustar = (xa / Ps + ya / Rs + u2 / Qs) / (1 / Ps + 1 / Rs + 1 / Qs)) :
    (ustar - xa) ^ 2 / Ps + (ya - ustar) ^ 2 / Rs + (u2 - ustar) ^ 2 / Qs = (u2 - xa - Ks * (ya - xa)) ^ 2 / (Ss + Qs) + (ya - xa) ^ 2 / (Ps + Rs) := by
  subst eustar eSs eKs
  field_simp
  ring

/-- The next run's weight K′ = (Ss + Qs)/(Ss + Qs + Rs) follows from the current weight Ks by 1 − K′ = 1/(2 + Qs/Rs − (1 − Ks)). -/
theorem update_weight_recursion (Qs Rs Ps Ks Ss : ℝ) (hQs : 0 < Qs) (hRs : 0 < Rs) (hPs : 0 < Ps)
    (hne : 2 + Qs / Rs - (1 - Ks) ≠ 0) (eKs : Ks = Ps / (Ps + Rs))
    (eSs : Ss = Ps * Rs / (Ps + Rs)) :
    1 - (Ss + Qs) / (Ss + Qs + Rs) = 1 / (2 + Qs / Rs - (1 - Ks)) := by
  subst eSs eKs
  grind

/-- For a fixed weight k > 0 with k ≠ 2, the value Vs = (Qs + k²·Rs)/(k·(2 − k)) is unchanged by the variance update of one run, which multiplies by (1 − k)² and adds k²·Rs + Qs. -/
theorem fixed_weight_variance_is_fixed_point (Qs Rs k Vs : ℝ) (hQs : 0 < Qs) (hRs : 0 < Rs) (hk : 0 < k) (hne : k * (2 - k) ≠ 0)
    (eVs : Vs = (Qs + k ^ 2 * Rs) / (k * (2 - k))) :
    (1 - k) ^ 2 * Vs + k ^ 2 * Rs + Qs = Vs := by
  subst eVs
  grind

end TrackingARandomWalkOffsetFrom
